import Mathlib

/-!
# Displacement at the two interfaces of a fully depleted silicon film

A fully depleted silicon film of thickness t and permittivity es lies between a front gate oxide and a buried oxide. The coordinate x runs from the front interface, x = 0, to the back interface, x = t. The film holds a uniform density N_A of ionised acceptors, and mobile charge is neglected. Its charge density is −g, where g = qN_A and q is the elementary charge, so g·t is the magnitude of the acceptor charge per area.

The potentials at the front and back interfaces are pf and pb. With these boundary values, Poisson's equation es·d²ψ/dx² = g gives the potential

ψ(x) = pf + (pb − pf)·x/t − g·x·(t − x)/(2·es),

which the theorems take as given. The displacement along +x is D = −es·dψ/dx, and es/t is the film capacitance per area. Both theorems assume that t, es, g, pf and pb are positive.
-/

open Real

namespace DisplacementAtTheTwoInterfacesOf

/-- For the parabolic potential ψ, the displacement in the film at the front interface, x = 0, equals the film capacitance per area es/t times the potential drop pf − pb, plus half the magnitude g·t of the acceptor charge per area. -/
theorem displacement_at_front_interface (t es g pf pb : ℝ) (ht : 0 < t) (hes : 0 < es) (hg : 0 < g) (hpf : 0 < pf) (hpb : 0 < pb) :
    (-es) * deriv (fun x ↦ pf + (pb - pf) * x / t - g * x * (t - x) / (2 * es)) 0 = es * (pf - pb) / t + g * t / 2 := by
  have hder : HasDerivAt (fun x ↦ pf + (pb - pf) * x / t - g * x * (t - x) / (2 * es)) _ 0 :=
    ((((hasDerivAt_id' _).const_mul (pb - pf)).div_const t).const_add pf).fun_sub ((((hasDerivAt_id' _).const_mul g).fun_mul ((hasDerivAt_id' _).const_sub t)).div_const (2 * es))
  rw [hder.deriv]
  field_simp
  ring

/-- For the parabolic potential ψ, the displacement in the film at the back interface, x = t, equals the film capacitance per area es/t times the potential drop pf − pb, minus half the magnitude g·t of the acceptor charge per area. -/
theorem displacement_at_back_interface (t es g pf pb : ℝ) (ht : 0 < t) (hes : 0 < es) (hg : 0 < g) (hpf : 0 < pf) (hpb : 0 < pb) :
    (-es) * deriv (fun x ↦ pf + (pb - pf) * x / t - g * x * (t - x) / (2 * es)) t = es * (pf - pb) / t - g * t / 2 := by
  have hder : HasDerivAt (fun x ↦ pf + (pb - pf) * x / t - g * x * (t - x) / (2 * es)) _ t :=
    ((((hasDerivAt_id' _).const_mul (pb - pf)).div_const t).const_add pf).fun_sub ((((hasDerivAt_id' _).const_mul g).fun_mul ((hasDerivAt_id' _).const_sub t)).div_const (2 * es))
  rw [hder.deriv]
  field_simp
  ring

end DisplacementAtTheTwoInterfacesOf
